import Mathlib

/-!
# A small dielectric sphere in a uniform field: boundary conditions for the potential

A homogeneous dielectric sphere in a lossless host, much smaller than the wavelength inside and outside it, responds to light at leading order as it would to a uniform electrostatic field. Here s is the sphere's radius, Ef the amplitude of the applied field, r the distance from the centre, and g the angle between the position vector and the applied field. M is the sphere's permittivity divided by the host's, the square m² of the relative refractive index. All these quantities are taken real and positive, so the sphere is nonabsorbing.

The potential inside is Φ_in = −3·Ef/(M + 2)·r·cos g. The potential outside is Φ_out = −Ef·r·cos g + s³·β·Ef·cos g/r², the applied potential plus that of an induced dipole, with β = (M − 1)/(M + 2). The boundary conditions at r = s are Φ_out = Φ_in and ∂Φ_out/∂r = M·∂Φ_in/∂r.
-/

open Real

namespace ASmallDielectricSphereInA

/-- At the surface r = s, the outer potential (applied field plus induced dipole) equals the inner potential. -/
theorem potential_continuous_at_surface (s Ef M g : ℝ) (hs : 0 < s) (hEf : 0 < Ef) (hM : 0 < M) (hg : 0 < g) :
    (-Ef) * s * cos g + s ^ 3 * (M - 1) / (M + 2) * Ef * cos g / s ^ 2 = (-3) * Ef / (M + 2) * s * cos g := by
  field_simp
  ring

/-- The radial derivative of the outer potential at the surface equals M times the radial derivative of the inner potential, evaluated at any r > 0. For r = s this is the continuity of the normal electric displacement. -/
theorem normal_displacement_continuous_at_surface (r s Ef M g : ℝ) (hr : 0 < r) (hs : 0 < s) (hEf : 0 < Ef) (hM : 0 < M) (hg : 0 < g) :
    deriv (fun r ↦ (-Ef) * r * cos g + s ^ 3 * (M - 1) / (M + 2) * Ef * cos g / r ^ 2) s = M * deriv (fun r ↦ (-3) * Ef / (M + 2) * r * cos g) r := by
  have hder1 : HasDerivAt (fun r ↦ (-Ef) * r * cos g + s ^ 3 * (M - 1) / (M + 2) * Ef * cos g / r ^ 2) _ s :=
    (((hasDerivAt_id' _).const_mul (-Ef)).mul_const (cos g)).fun_add ((hasDerivAt_const _ (s ^ 3 * (M - 1) / (M + 2) * Ef * cos g)).fun_div ((hasDerivAt_id' _).fun_pow 2) (by positivity))
  have hder2 : HasDerivAt (fun r ↦ (-3) * Ef / (M + 2) * r * cos g) _ r :=
    ((hasDerivAt_id' _).const_mul ((-3) * Ef / (M + 2))).mul_const (cos g)
  rw [hder1.deriv, hder2.deriv]
  field_simp
  ring

/-- The factor β = (M − 1)/(M + 2) of the induced dipole equals 1 − 3/(M + 2). -/
theorem dipole_factor_eq_one_sub_three_div (M : ℝ) (hM : 0 < M) :
    (M - 1) / (M + 2) = 1 - 3 / (M + 2) := by
  field_simp
  ring

end ASmallDielectricSphereInA
